import Mathlib

/-!
# Phase stiffness of a Josephson array: superfluid density and sensitivities of the Kosterlitz–Thouless relation

Consider a square Josephson array with classical phases and dilute vortices, below its Kosterlitz–Thouless transition. Here tk is the thermal energy k_BT, Js the bare stiffness and Es the vortex core energy; Js and Es are independent of temperature. The renormalised stiffness is J_R = hb²·ns/ms, where hb is ħ, ns the superfluid density per area and ms the carrier mass. The thermal wavelength λ obeys λ² = 2π·hb²/(ms·tk). Ls is the sheet inductance L rescaled: Ls = 8e²L/(πħ²) = 2/(π·J_R), with e the elementary charge.

The vortex flow equations give the relation g(u₀) − g(u_R) = Y, taken as a premise, where g(u) = u − 1 − ln u, u₀ = 2·tk/(π·Js), u_R = Ls·tk and Y = 2π²·exp(−2·Es/tk). Derivatives of its terms carry inductance errors into Js and Es. Finally, x = Es/tk and b = 2x·Y. All variables are positive.
-/

open Real

namespace PhaseStiffnessOfAJosephsonArray

/-- The superfluid density times the squared thermal wavelength equals 2π times the ratio of the renormalised stiffness to the thermal energy: ns·λ² = 2π·J_R/tk. -/
theorem superfluid_density_mul_thermal_wavelength_sq (tk ns ms hb : ℝ) (htk : 0 < tk) (hns : 0 < ns) (hms : 0 < ms) (hhb : 0 < hb) :
    ns * 2 * π * hb ^ 2 / (ms * tk) = 2 * π * (hb ^ 2 * ns / ms) / tk := by
  ring

/-- At fixed temperature, the bare stiffness Js times the derivative of g(u₀) with respect to Js equals 1 − u₀. -/
theorem sensitivity_of_bare_term_to_stiffness (Js tk : ℝ) (hJs : 0 < Js) (htk : 0 < tk) :
    Js * deriv (fun Js ↦ 2 * tk / (π * Js) - 1 - log (2 * tk / (π * Js))) Js = 1 - 2 * tk / (π * Js) := by
  have hder : HasDerivAt (fun Js ↦ 2 * tk / (π * Js) - 1 - log (2 * tk / (π * Js))) _ Js :=
    (((hasDerivAt_const _ (2 * tk)).fun_div ((hasDerivAt_id' _).const_mul π) (by positivity)).sub_const 1).fun_sub (((hasDerivAt_const _ (2 * tk)).fun_div ((hasDerivAt_id' _).const_mul π) (by positivity)).log (by positivity))
  rw [hder.deriv]
  field_simp
  ring

/-- At fixed temperature, the rescaled inductance Ls times the derivative of −g(u_R) with respect to Ls equals 1 − u_R. -/
theorem sensitivity_of_renormalised_term_to_inductance (tk Ls : ℝ) (htk : 0 < tk) (hLs : 0 < Ls) :
    Ls * deriv (fun Ls ↦ -(Ls * tk - 1 - log (Ls * tk))) Ls = 1 - Ls * tk := by
  have hder : HasDerivAt (fun Ls ↦ -(Ls * tk - 1 - log (Ls * tk))) _ Ls :=
    ((((hasDerivAt_id' _).mul_const tk).sub_const 1).fun_sub (((hasDerivAt_id' _).mul_const tk).log (by positivity))).fun_neg
  rw [hder.deriv]
  field_simp
  ring

/-- At fixed temperature, the core energy Es times the derivative of −Y with respect to Es equals b = (2·Es/tk)·Y. -/
theorem sensitivity_of_fugacity_term_to_core_energy (tk Es : ℝ) (htk : 0 < tk) (hEs : 0 < Es) :
    Es * deriv (fun Es ↦ (-2) * π ^ 2 * exp ((-2) * Es / tk)) Es = 2 * Es / tk * 2 * π ^ 2 * exp ((-2) * Es / tk) := by
  have hder : HasDerivAt (fun Es ↦ (-2) * π ^ 2 * exp ((-2) * Es / tk)) _ Es :=
    (((hasDerivAt_id' _).const_mul (-2)).div_const tk).exp.const_mul ((-2) * π ^ 2)
  rw [hder.deriv]
  ring

/-- The coefficient b = 4π²·x·exp(−2x) has derivative 4π²·(1 − 2x)·exp(−2x) with respect to x, the ratio of core energy to thermal energy. -/
theorem deriv_of_core_energy_sensitivity (x : ℝ) (hx : 0 < x) :
    deriv (fun x ↦ 4 * π ^ 2 * x * exp ((-2) * x)) x = 4 * π ^ 2 * (1 - 2 * x) * exp ((-2) * x) := by
  have hder : HasDerivAt (fun x ↦ 4 * π ^ 2 * x * exp ((-2) * x)) _ x :=
    ((hasDerivAt_id' _).const_mul (4 * π ^ 2)).fun_mul ((hasDerivAt_id' _).const_mul (-2)).exp
  rw [hder.deriv]
  ring

end PhaseStiffnessOfAJosephsonArray
